import Mathlib

/-!
# Spin–rotation splitting of the R line and its satellite in a ²Σ⁺–²Σ⁺ band

Consider a ²Σ⁺–²Σ⁺ band, such as the first negative system of N₂⁺, in pure Hund's case (b) without nuclear spin. Angular momenta are in units of ħ. In the upper state, rotation N′ and spin s = 1/2 couple through γ′ N′·s, where γ′ is the spin–rotation constant. For total angular momentum J′, the value of N′·s is taken to be [J′(J′+1) − N′(N′+1) − 3/4]/2.

J > 0 is the total angular momentum of the lower level, which has rotational quantum number N = J − 1/2. The R line and its Q satellite go from this level to the two upper levels with N′ = N + 1 = J + 1/2, which have J′ = J + 1 and J′ = J respectively. The symbols eR = (2J+1)/4 and eQ = −(2J+3)/4 denote their respective spin–rotation energies divided by γ′.
-/

open Real

namespace SpinRotationSplittingOfTheR

/-- For the upper level of the R line, with J′ = J + 1 and N′ = J + 1/2, the expression [J′(J′+1) − N′(N′+1) − 3/4]/2 equals eR = (2J+1)/4. -/
theorem r_line_upper_level_spin_rotation_energy (J eR : ℝ) (hJ : 0 < J) (eeR : eR = (2 * J + 1) / 4) :
    ((J + 1) * (J + 2) - (J + 1 / 2) * (J + 3 / 2) - 3 / 4) / 2 = eR := by
  subst eeR
  ring

/-- For the upper level of the Q satellite, with J′ = J and N′ = J + 1/2, the expression [J′(J′+1) − N′(N′+1) − 3/4]/2 equals eQ = −(2J+3)/4. -/
theorem satellite_upper_level_spin_rotation_energy (J eQ : ℝ) (hJ : 0 < J) (eeQ : eQ = (-(2 * J + 3)) / 4) :
    (J * (J + 1) - (J + 1 / 2) * (J + 3 / 2) - 3 / 4) / 2 = eQ := by
  subst eeQ
  ring

end SpinRotationSplittingOfTheR
